import Mathlib

/-!
# Planar steam oxidation of silicon: growth law and temperature dependence

A planar oxide of thickness x grows on silicon in steam. Oxidant diffuses steadily through the oxide with diffusivity dif and reacts at the silicon with flux ks times its concentration there. Its concentration just inside the outer surface is cs, proportional to the steam pressure p. Unit oxide volume takes den oxidant molecules.

The thickness is xi at time t = 0. At fixed temperature, Af = 2·dif/ks, Bf = 2·dif·cs/den and bb = Bf/p are constants, Bf at constant pressure only. In a pressure ramp, p = p0 + rr·t.

For varying temperature T, bet = 1/(k_B·T), with k_B the Boltzmann constant. At fixed x, p·dt/dx is the sum of p·Af/Bf = ga·exp(ea·bet) and 2·p·x/Bf = gb·exp(eb·bet). Here ea and eb are the activation energies of Bf/Af and Bf, and ga and gb are constant prefactors.
-/

open Real

namespace PlanarSteamOxidationOfSiliconGrowth

/-- The oxidant flux cs/(1/ks + x/dif), divided by the number of molecules needed per oxide volume, equals the linear-parabolic growth rate Bf/(Af + 2·x), with Af and Bf written out. -/
theorem growth_rate_eq_linear_parabolic_form (x dif ks cs den : ℝ) (hx : 0 < x) (hdif : 0 < dif) (hks : 0 < ks) (hcs : 0 < cs)
    (hden : 0 < den) :
    cs / (1 / ks + x / dif) / den = 2 * dif * cs / den / (2 * dif / ks + 2 * x) := by
  field_simp

/-- The thickness −Af/2 + √((xi + Af/2)² + Bf·t) grows at the rate Bf divided by Af plus twice that thickness. -/
theorem thickness_satisfies_growth_law_at_constant_pressure (xi t Af Bf : ℝ) (hxi : 0 < xi) (ht : 0 < t) (hAf : 0 < Af) (hBf : 0 < Bf)
    (hne : Af + 2 * ((-Af) / 2 + √((xi + Af / 2) ^ 2 + Bf * t)) ≠ 0) :
    deriv (fun t ↦ (-Af) / 2 + √((xi + Af / 2) ^ 2 + Bf * t)) t = Bf / (Af + 2 * ((-Af) / 2 + √((xi + Af / 2) ^ 2 + Bf * t))) := by
  have hder : HasDerivAt (fun t ↦ (-Af) / 2 + √((xi + Af / 2) ^ 2 + Bf * t)) _ t :=
    ((((hasDerivAt_id' _).const_mul Bf).const_add ((xi + Af / 2) ^ 2)).sqrt (by positivity)).const_add ((-Af) / 2)
  rw [hder.deriv]
  ring

/-- With Bf·t replaced by bb times the time integral of the pressure, p0·t + rr·t²/2, the thickness formula satisfies the growth law for the instantaneous pressure p0 + rr·t. -/
theorem thickness_satisfies_growth_law_in_linear_pressure_ramp (xi t Af bb p0 rr : ℝ) (hxi : 0 < xi) (ht : 0 < t) (hAf : 0 < Af) (hbb : 0 < bb)
    (hp0 : 0 < p0) (hrr : 0 < rr)
    (hne : Af + 2 * ((-Af) / 2 + √((xi + Af / 2) ^ 2 + bb * (p0 * t + rr * t ^ 2 / 2))) ≠ 0) :
    deriv (fun t ↦ (-Af) / 2 + √((xi + Af / 2) ^ 2 + bb * (p0 * t + rr * t ^ 2 / 2))) t = bb * (p0 + rr * t) / (Af + 2 * ((-Af) / 2 + √((xi + Af / 2) ^ 2 + bb * (p0 * t + rr * t ^ 2 / 2)))) := by
  have hder : HasDerivAt (fun t ↦ (-Af) / 2 + √((xi + Af / 2) ^ 2 + bb * (p0 * t + rr * t ^ 2 / 2))) _ t :=
    ((((((hasDerivAt_id' _).const_mul p0).fun_add ((((hasDerivAt_id' _).fun_pow 2).const_mul rr).div_const 2)).const_mul bb).const_add ((xi + Af / 2) ^ 2)).sqrt (by positivity)).const_add ((-Af) / 2)
  rw [hder.deriv]
  ring

/-- The derivative with respect to bet of the logarithm of p·dt/dx is the average of the activation energies ea and eb, each weighted by its term's share of the sum. -/
theorem log_deriv_growth_time_eq_weighted_activation_energy (bet ea eb ga gb : ℝ) (hbet : 0 < bet) (hea : 0 < ea) (heb : 0 < eb) (hga : 0 < ga)
    (hgb : 0 < gb) :
    deriv (fun bet ↦ log (ga * exp (ea * bet) + gb * exp (eb * bet))) bet = (ga * exp (ea * bet) * ea + gb * exp (eb * bet) * eb) / (ga * exp (ea * bet) + gb * exp (eb * bet)) := by
  have hder : HasDerivAt (fun bet ↦ log (ga * exp (ea * bet) + gb * exp (eb * bet))) _ bet :=
    ((((hasDerivAt_id' _).const_mul ea).exp.const_mul ga).fun_add (((hasDerivAt_id' _).const_mul eb).exp.const_mul gb)).log (by positivity)
  rw [hder.deriv]
  ring

end PlanarSteamOxidationOfSiliconGrowth
